import Mathlib

/-!
# Midpoint voltage and avalanche-free capacitance of a GaN cascode

A normally-on GaN transistor is stacked on a switched-off silicon MOSFET, joined at the midpoint M, with both gates grounded. Capacitances are constant; leakage and inductance are neglected. The GaN channel cuts off when M and the GaN drain reach ut, the magnitude of the negative GaN threshold voltage. The drain then rises to ud. The silicon avalanches, clamping M, at ua, with ut < ua < ud.

kd is the GaN drain-source capacitance. k0 is the silicon output capacitance plus the GaN gate-source capacitance. kl is the total capacitance from M to ground: k0 plus an added capacitor.

Without avalanche, charge balance gives the final midpoint voltage implicitly: V_M = ut + kd·(ud − V_M)/kl. Avoiding avalanche requires V_M ≤ ua, that is, kd·(ud − ut) ≤ (kd + kl)·(ua − ut). The added capacitance must therefore be at least kd·(ud − ua)/(ua − ut) − k0.
-/

open Real

namespace MidpointVoltageAndAvalancheFreeCapacitance

/-- The capacitive divider voltage V_M = ut + kd·(ud − ut)/(kd + kl) satisfies the implicit charge balance V_M = ut + kd·(ud − V_M)/kl. -/
theorem divider_voltage_satisfies_charge_balance (kd kl ud ut : ℝ) (hkd : 0 < kd) (hkl : 0 < kl) (hud : 0 < ud) (hut : 0 < ut) :
    ut + kd * (ud - (ut + kd * (ud - ut) / (kd + kl))) / kl = ut + kd * (ud - ut) / (kd + kl) := by
  field_simp
  ring

/-- The difference kd·(ud − ut) − (kd + kl)·(ua − ut) between the two sides of the no-avalanche condition equals the drain-source charge kd·(ud − ua), taken with M at the avalanche voltage, minus the charge kl·(ua − ut) that the capacitance to ground takes up between cut-off and avalanche. -/
theorem avalanche_condition_difference_eq_excess_charge (kd kl ud ut ua : ℝ) (hkd : 0 < kd) (hkl : 0 < kl) (hud : 0 < ud) (hut : 0 < ut)
    (hua : 0 < ua) :
    kd * (ud - ut) - (kd + kl) * (ua - ut) = kd * (ud - ua) - kl * (ua - ut) := by
  ring

/-- For ua ≠ ut, the derivative of the minimum added capacitance kd·(ud − ua)/(ua − ut) − k0 with respect to the threshold magnitude ut is kd·(ud − ua)/(ua − ut)². -/
theorem deriv_min_capacitance_wrt_threshold_magnitude (kd k0 ud ut ua : ℝ) (hkd : 0 < kd) (hk0 : 0 < k0) (hud : 0 < ud) (hut : 0 < ut)
    (hua : 0 < ua) (hne : ua - ut ≠ 0) (hne1 : (ua - ut) ^ 2 ≠ 0) :
    deriv (fun ut ↦ kd * (ud - ua) / (ua - ut) - k0) ut = kd * (ud - ua) / (ua - ut) ^ 2 := by
  have hder : HasDerivAt (fun ut ↦ kd * (ud - ua) / (ua - ut) - k0) _ ut :=
    ((hasDerivAt_const _ (kd * (ud - ua))).fun_div ((hasDerivAt_id' _).const_sub ua) hne).sub_const k0
  rw [hder.deriv]
  ring

/-- For ua ≠ ut, the derivative of the minimum added capacitance kd·(ud − ua)/(ua − ut) − k0 with respect to the final drain voltage ud is kd/(ua − ut). -/
theorem deriv_min_capacitance_wrt_drain_voltage (kd k0 ud ut ua : ℝ) (hkd : 0 < kd) (hk0 : 0 < k0) (hud : 0 < ud) (hut : 0 < ut)
    (hua : 0 < ua) (hne : ua - ut ≠ 0) :
    deriv (fun ud ↦ kd * (ud - ua) / (ua - ut) - k0) ud = kd / (ua - ut) := by
  have hder : HasDerivAt (fun ud ↦ kd * (ud - ua) / (ua - ut) - k0) _ ud :=
    ((((hasDerivAt_id' _).sub_const ua).const_mul kd).div_const (ua - ut)).sub_const k0
  rw [hder.deriv]
  ring

end MidpointVoltageAndAvalancheFreeCapacitance
